import Mathlib

/-!
# Spin-channel currents at a precessing domain wall

A rigid 180° domain wall (position X, width Δ, azimuthal angle p = φ) precesses in a model ferromagnetic semiconductor wire along x. Its motion follows the Landau–Lifshitz–Gilbert equation: al0 is the damping α, pd = dφ/dt, Xd = (dX/dt)/Δ, and B0 = γB and BK0 = γB_K are the applied and hard-axis fields times the gyromagnetic ratio γ.

Carriers of charge q follow the magnetisation adiabatically, so the two spin channels feel opposite Berry forces ±f₊. Each obeys Ohm's law with uniform conductivity (sp = σ₊, sm = σ₋) and electrochemical potential qU₊ or qU₋. Here fp = f₊/q, dUp = ∂ₓU₊, dUm = ∂ₓU₋, and dU = ∂ₓU, with U the conductivity-weighted mean of U₊ and U₋. The total current density is jtrue, and Ps = P = (σ₊ − σ₋)/(σ₊ + σ₋) is the conductivity's spin polarisation.
-/

open Real

namespace SpinChannelCurrentsAtAPrecessing

/-- For the values γB = 4/5, γB_K = 2 and α = 3/10, the rates dφ/dt = γ(B − (αB_K/2) sin 2φ)/(1 + α²) and (dX/dt)/Δ = α dφ/dt + (γB_K/2) sin 2φ satisfy dφ/dt + α (dX/dt)/Δ = γB at every angle φ. -/
theorem wall_rates_satisfy_field_equation_at_sample_values (p B0 BK0 al0 pd Xd : ℝ) (eB0 : B0 = 4 / 5) (eBK0 : BK0 = 2) (eal0 : al0 = 3 / 10)
    (epd : pd = (B0 - al0 * BK0 / 2 * sin (2 * p)) / (1 + al0 ^ 2))
    (eXd : Xd = al0 * pd + BK0 / 2 * sin (2 * p)) :
    pd + al0 * Xd = B0 := by
  subst eXd epd eal0 eBK0 eB0
  ring

/-- For positive conductivities, the Ohmic current densities of the two channels, driven by the opposite effective fields ±f₊/q, add up to (σ₊ + σ₋)(P f₊/q − ∂ₓU). -/
theorem total_current_has_berry_field_weighted_by_polarisation (sp sm fp dUp dUm Ps dU jtrue : ℝ) (hsp : 0 < sp) (hsm : 0 < sm)
    (ePs : Ps = (sp - sm) / (sp + sm)) (edU : dU = (sp * dUp + sm * dUm) / (sp + sm))
    (ejtrue : jtrue = sp * (fp - dUp) + sm * ((-fp) - dUm)) :
    jtrue = (sp + sm) * (Ps * fp - dU) := by
  subst ejtrue edU ePs
  field_simp
  ring

/-- For positive conductivities, the expression (σ₊ + σ₋)(f₊/q − ∂ₓU), which wrongly gives the force f₊ to both channels, minus the true total current density equals 2σ₋f₊/q. -/
theorem spurious_current_from_giving_both_channels_same_force (sp sm fp dUp dUm dU jtrue : ℝ) (hsp : 0 < sp) (hsm : 0 < sm)
    (edU : dU = (sp * dUp + sm * dUm) / (sp + sm))
    (ejtrue : jtrue = sp * (fp - dUp) + sm * ((-fp) - dUm)) :
    (sp + sm) * (fp - dU) - jtrue = 2 * sm * fp := by
  subst ejtrue edU
  field_simp
  ring

/-- For positive, unequal conductivities, the ratio (1 − P)/P, which is the relative excess from omitting a factor P, equals 2σ₋/(σ₊ − σ₋). -/
theorem relative_excess_in_terms_of_conductivities (sp sm Ps : ℝ) (hsp : 0 < sp) (hsm : 0 < sm) (hne : Ps ≠ 0) (hne1 : sp - sm ≠ 0)
    (ePs : Ps = (sp - sm) / (sp + sm)) :
    (1 - Ps) / Ps = 2 * sm / (sp - sm) := by
  subst ePs
  field_simp
  ring

end SpinChannelCurrentsAtAPrecessing
